import Mathlib

/-!
# Recombination of atoms on a wall by adsorption and direct pick-up

Gas atoms strike a wall with S identical adsorption sites per unit area, each empty or holding one atom. The flux f counts strikes per unit area and time, spread evenly over all sites. An atom sticks to an empty site with probability s. At a filled site it combines with the adsorbed atom with probability r, and the molecule leaves at once. Adsorbed atoms otherwise only desorb, as atoms, with frequency d.

The filled fraction of sites is th at time t, q at time 0 and ths in the steady state. D is (s + r)f + S d, and x is (s + r)f/(S d). The steady-state recombination coefficient g = 2rsf/D is the net loss of gas atoms per strike.

For thermally activated desorption, d = nu exp(−b Ea), with constant frequency factor nu, desorption energy Ea and b = 1/(kT) at wall temperature T.
-/

open Real

namespace RecombinationOfAtomsOnAWall

/-- The coverage that relaxes exponentially from q towards ths satisfies the rate equation with gain by sticking and losses by pick-up and desorption. -/
theorem exponential_coverage_satisfies_site_balance (s r S d f t q D ths th : ℝ) (hs : 0 < s) (hr : 0 < r) (hS : 0 < S) (hd : 0 < d)
    (hf : 0 < f) (ht : 0 < t) (hq : 0 < q) (eD : D = (s + r) * f + S * d)
    (eths : ths = s * f / D) (eth : th = ths + (q - ths) * exp ((-D) * t / S)) :
    deriv (fun t ↦ s * f / ((s + r) * f + S * d) + (q - s * f / ((s + r) * f + S * d)) * exp ((-((s + r) * f + S * d)) * t / S)) t = s * f / S * (1 - th) - r * f / S * th - d * th := by
  subst eth eths eD
  have hder : HasDerivAt (fun t ↦ s * f / ((s + r) * f + S * d) + (q - s * f / ((s + r) * f + S * d)) * exp ((-((s + r) * f + S * d)) * t / S)) _ t :=
    ((((hasDerivAt_id' _).const_mul (-((s + r) * f + S * d))).div_const S).exp.const_mul (q - s * f / ((s + r) * f + S * d))).const_add (s * f / ((s + r) * f + S * d))
  rw [hder.deriv]
  field_simp
  ring

/-- At time 0 the exponential formula for the coverage gives the initial coverage q. -/
theorem exponential_coverage_starts_at_initial_value (s r S d f q : ℝ) (hs : 0 < s) (hr : 0 < r) (hS : 0 < S) (hd : 0 < d) (hf : 0 < f)
    (hq : 0 < q) :
    s * f / ((s + r) * f + S * d) + (q - s * f / ((s + r) * f + S * d)) * exp ((-((s + r) * f + S * d)) * 0 / S) = q := by
  norm_num

/-- For the exponentially relaxing coverage, the net uptake of atoms per incident atom equals the recombination term 2 r th plus the rate of storage on the wall divided by f. -/
theorem net_uptake_eq_recombination_plus_storage (s r S d f t q D ths th : ℝ) (hs : 0 < s) (hr : 0 < r) (hS : 0 < S) (hd : 0 < d)
    (hf : 0 < f) (ht : 0 < t) (hq : 0 < q) (eD : D = (s + r) * f + S * d)
    (eths : ths = s * f / D) (eth : th = ths + (q - ths) * exp ((-D) * t / S)) :
    s * (1 - th) + r * th - S * d * th / f = 2 * r * th + S * deriv (fun t ↦ s * f / ((s + r) * f + S * d) + (q - s * f / ((s + r) * f + S * d)) * exp ((-((s + r) * f + S * d)) * t / S)) t / f := by
  subst eth eths eD
  have hder : HasDerivAt (fun t ↦ s * f / ((s + r) * f + S * d) + (q - s * f / ((s + r) * f + S * d)) * exp ((-((s + r) * f + S * d)) * t / S)) _ t :=
    ((((hasDerivAt_id' _).const_mul (-((s + r) * f + S * d))).div_const S).exp.const_mul (q - s * f / ((s + r) * f + S * d))).const_add (s * f / ((s + r) * f + S * d))
  rw [hder.deriv]
  field_simp
  ring

/-- At the steady coverage ths, subtracting from 1 the fractions of the incident flux that return without sticking, without pick-up and by desorption gives g = 2rsf/D. -/
theorem steady_net_loss_eq_recombination_coefficient (s r S d f D g ths : ℝ) (hs : 0 < s) (hr : 0 < r) (hS : 0 < S) (hd : 0 < d) (hf : 0 < f)
    (eD : D = (s + r) * f + S * d) (eg : g = 2 * r * s * f / D) (eths : ths = s * f / D) :
    1 - (1 - s) * (1 - ths) - (1 - r) * ths - S * d * ths / f = g := by
  subst eths eg eD
  field_simp
  ring

/-- The derivative of ln g with respect to ln f, at fixed s, r, S and d, is 1/(1 + x). -/
theorem log_sensitivity_of_recombination_to_flux (s r S d f x : ℝ) (hs : 0 < s) (hr : 0 < r) (hS : 0 < S) (hd : 0 < d) (hf : 0 < f)
    (ex : x = (s + r) * f / (S * d)) :
    f * deriv (fun f ↦ log (2 * r * s * f / ((s + r) * f + S * d))) f = 1 / (1 + x) := by
  subst ex
  have hder : HasDerivAt (fun f ↦ log (2 * r * s * f / ((s + r) * f + S * d))) _ f :=
    (((hasDerivAt_id' _).const_mul (2 * r * s)).fun_div (((hasDerivAt_id' _).const_mul (s + r)).add_const (S * d)) (by positivity)).log (by positivity)
  rw [hder.deriv]
  field_simp
  ring

/-- The derivative of ln g with respect to ln r, at fixed s, S, d and f, is 1 − r f/D. -/
theorem log_sensitivity_of_recombination_to_pickup_probability (s r S d f D : ℝ) (hs : 0 < s) (hr : 0 < r) (hS : 0 < S) (hd : 0 < d) (hf : 0 < f)
    (eD : D = (s + r) * f + S * d) :
    r * deriv (fun r ↦ log (2 * r * s * f / ((s + r) * f + S * d))) r = 1 - r * f / D := by
  subst eD
  have hder : HasDerivAt (fun r ↦ log (2 * r * s * f / ((s + r) * f + S * d))) _ r :=
    (((((hasDerivAt_id' _).const_mul 2).mul_const s).mul_const f).fun_div ((((hasDerivAt_id' _).const_add s).mul_const f).add_const (S * d)) (by positivity)).log (by positivity)
  rw [hder.deriv]
  field_simp

/-- The derivative of ln g with respect to ln s, at fixed r, S, d and f, is the steady fraction of empty sites, 1 − ths. -/
theorem log_sensitivity_of_recombination_to_sticking_probability (s r S d f D ths : ℝ) (hs : 0 < s) (hr : 0 < r) (hS : 0 < S) (hd : 0 < d) (hf : 0 < f)
    (eD : D = (s + r) * f + S * d) (eths : ths = s * f / D) :
    s * deriv (fun s ↦ log (2 * r * s * f / ((s + r) * f + S * d))) s = 1 - ths := by
  subst eths eD
  have hder : HasDerivAt (fun s ↦ log (2 * r * s * f / ((s + r) * f + S * d))) _ s :=
    ((((hasDerivAt_id' _).const_mul (2 * r)).mul_const f).fun_div ((((hasDerivAt_id' _).add_const r).mul_const f).add_const (S * d)) (by positivity)).log (by positivity)
  rw [hder.deriv]
  field_simp

/-- With thermally activated desorption and fixed s, r, S and f, the derivative of ln g with respect to b is Ea/(1 + x), where x is taken at the desorption frequency for that b. -/
theorem arrhenius_slope_of_recombination_coefficient (s r S f b Ea nu : ℝ) (hs : 0 < s) (hr : 0 < r) (hS : 0 < S) (hf : 0 < f) (hb : 0 < b)
    (hEa : 0 < Ea) (hnu : 0 < nu) :
    deriv (fun b ↦ log (2 * r * s * f / ((s + r) * f + S * (nu * exp ((-b) * Ea))))) b = Ea / (1 + (s + r) * f / (S * (nu * exp ((-b) * Ea)))) := by
  have hder : HasDerivAt (fun b ↦ log (2 * r * s * f / ((s + r) * f + S * (nu * exp ((-b) * Ea))))) _ b :=
    ((hasDerivAt_const _ (2 * r * s * f)).fun_div (((((hasDerivAt_id' _).fun_neg.mul_const Ea).exp.const_mul nu).const_mul S).const_add ((s + r) * f)) (by positivity)).log (by positivity)
  rw [hder.deriv]
  field_simp
  ring

end RecombinationOfAtomsOnAWall
